import Mathlib

/-!
# Steady diffusion through a porous sheet into a dielectric

Silver atoms diffuse through a thin TaS₂ sheet, impermeable except at its circular pores, into a SiO₂ layer. The pore radius is a, the number of pores per area n, the layer thickness h and the diffusivity in the layer D; all are positive. The concentration is c0 > 0 at the pore mouths and zero at the far side of the layer. The laterally averaged concentration at the sheet is c1s, given as c0·4anh/(1 + 4anh). For pores much smaller than their spacing, and a spacing much smaller than h, the leading-order model takes the steady flux per sheet area as 4Dan(c0 − c1s) through the pores and D·c1s/h across the layer.
-/

open Real

namespace SteadyDiffusionThroughAPorousSheet

/-- With the mean concentration c1s at the sheet, the flux through the pores, 4Dan(c0 − c1s), equals c0 divided by the sum of the pore resistance 1/(4Dan) and the layer resistance h/D. -/
theorem pore_flux_eq_series_resistance_flux (a D n h c0 c1s : ℝ) (ha : 0 < a) (hD : 0 < D) (hn : 0 < n) (hh : 0 < h) (hc0 : 0 < c0)
    (ec1s : c1s = c0 * 4 * a * n * h / (1 + 4 * a * n * h)) :
    4 * D * a * n * (c0 - c1s) = c0 / (1 / (4 * D * a * n) + h / D) := by
  subst ec1s
  field_simp
  ring

/-- With the same c1s, the diffusive flux across the dielectric layer, D·c1s/h, equals c0 divided by the sum of the pore resistance 1/(4Dan) and the layer resistance h/D. -/
theorem layer_flux_eq_series_resistance_flux (a D n h c0 c1s : ℝ) (ha : 0 < a) (hD : 0 < D) (hn : 0 < n) (hh : 0 < h) (hc0 : 0 < c0)
    (ec1s : c1s = c0 * 4 * a * n * h / (1 + 4 * a * n * h)) :
    D * c1s / h = c0 / (1 / (4 * D * a * n) + h / D) := by
  subst ec1s
  field_simp

end SteadyDiffusionThroughAPorousSheet
